import Mathlib

/-!
# Phonon occupations and the conductivity slope in umklapp-limited heat transport

In an insulating Debye crystal with phonon frequency ω = vq (sound speed v, wave number q), umklapp mergers of phonons 1 and 2 into phonon 3 limit the heat flow. At rest, a phonon of energy w = ħω has the Planck occupation 1/(exp(w/tt) − 1), where tt = k_B·T is the thermal energy. With a common drift velocity u, the occupations are 1/(exp(xi) − 1) for i = 1, 2, 3, where x1, x2 and x3 are the values of (ħω − ħq·u)/(k_B·T) for the three phonons, q here being the wave vector. The low-temperature thermal conductivity is taken as κ = B·T⁶·exp(En/T), with B constant. Here y = 1/T is the inverse temperature, and En is the smallest energy of the phonon created by an umklapp merger, divided by k_B, so it is a temperature.
-/

open Real

namespace PhononOccupationsAndTheConductivitySlope

/-- The derivative of the Planck occupation n with respect to the thermal energy tt, at fixed phonon energy w, is (w/tt²)·n·(1 + n). -/
theorem deriv_planck_occupation_wrt_thermal_energy (w tt : ℝ) (hw : 0 < w) (htt : 0 < tt) (hne : exp (w / tt) - 1 ≠ 0) :
    deriv (fun tt ↦ 1 / (exp (w / tt) - 1)) tt = w / tt ^ 2 * (1 / (exp (w / tt) - 1)) * (1 + 1 / (exp (w / tt) - 1)) := by
  have hder : HasDerivAt (fun tt ↦ 1 / (exp (w / tt) - 1)) _ tt :=
    (hasDerivAt_const _ 1).fun_div (((hasDerivAt_const _ w).fun_div (hasDerivAt_id' _) (by positivity)).exp.sub_const 1) hne
  rw [hder.deriv]
  field_simp
  ring

/-- The occupation factor n₁n₂(1 + n₃) of a merger, divided by the factor (1 + n₁)(1 + n₂)n₃ of the reverse process, equals exp(x3 − x1 − x2). -/
theorem merger_to_reverse_occupation_ratio (x1 x2 x3 : ℝ) (hx1 : 0 < x1) (hx2 : 0 < x2) (hx3 : 0 < x3)
    (hne : (1 + 1 / (exp x1 - 1)) * (1 + 1 / (exp x2 - 1)) * (1 / (exp x3 - 1)) ≠ 0)
    (hne1 : exp x1 - 1 ≠ 0) (hne2 : exp x2 - 1 ≠ 0) (hne3 : exp x3 - 1 ≠ 0) :
    1 / (exp x1 - 1) * (1 / (exp x2 - 1)) * (1 + 1 / (exp x3 - 1)) / ((1 + 1 / (exp x1 - 1)) * (1 + 1 / (exp x2 - 1)) * (1 / (exp x3 - 1))) = exp (x3 - x1 - x2) := by
  simp only [Real.exp_add, Real.exp_sub, Real.exp_neg]
  field_simp
  ring

/-- For a conductivity proportional to T⁶·exp(En/T), the slope of ln κ against 1/T is En − 6T. -/
theorem log_conductivity_slope_wrt_inverse_temperature (y En : ℝ) (hy : 0 < y) (hEn : 0 < En) :
    deriv (fun y ↦ (-6) * log y + En * y) y = En - 6 / y := by
  have hder : HasDerivAt (fun y ↦ (-6) * log y + En * y) _ y :=
    (((hasDerivAt_id' _).log (by positivity)).const_mul (-6)).fun_add ((hasDerivAt_id' _).const_mul En)
  rw [hder.deriv]
  ring

end PhononOccupationsAndTheConductivitySlope
